import Mathlib

/-!
# Thermal curvature of a nitride film on a foreign substrate

A nitride film of thickness f is bonded to a foreign substrate of thickness s. The pair is flat and stress-free at the growth temperature and is then cooled. Both layers are linearly elastic with the same biaxial modulus, the bond is perfect, the outer faces are free of load, and the pair bends as a thin plate with uniform curvature away from its edge.

The mismatch strain q is the strain a free film would take on cooling minus the strain a free substrate would take; it is positive, so the substrate shrinks more. Kap is the curvature of the pair, positive when the film side is convex, and is given by Kap = 6·q·f·s/(f + s)³. The ratio x = f/s is the film thickness in units of the substrate thickness. In terms of x, the scaled curvature Kap·s/q is 6·x/(1 + x)³.
-/

open Real

namespace ThermalCurvatureOfANitrideFilm

/-- For every positive thickness ratio x, the derivative of the scaled curvature 6·x/(1 + x)³ with respect to x is 6·(1 − 2·x)/(1 + x)⁴. -/
theorem deriv_scaled_curvature_wrt_thickness_ratio (x : ℝ) (hx : 0 < x) :
    deriv (fun x ↦ 6 * x / (1 + x) ^ 3) x = 6 * (1 - 2 * x) / (1 + x) ^ 4 := by
  have hder : HasDerivAt (fun x ↦ 6 * x / (1 + x) ^ 3) _ x :=
    ((hasDerivAt_id' _).const_mul 6).fun_div (((hasDerivAt_id' _).const_add 1).fun_pow 3) (by positivity)
  rw [hder.deriv]
  field_simp
  ring

/-- The difference between 8·q/(9·s) and the curvature Kap equals 2·q/(9·s) times (2·f − s)²·(f + 4·s)/(f + s)³. -/
theorem curvature_gap_eq_factored_form (f s q Kap : ℝ) (hf : 0 < f) (hs : 0 < s) (hq : 0 < q)
    (eKap : Kap = 6 * q * f * s / (f + s) ^ 3) :
    8 * q / (9 * s) - Kap = 2 * q / (9 * s) * (2 * f - s) ^ 2 * (f + 4 * s) / (f + s) ^ 3 := by
  subst eKap
  field_simp
  ring

end ThermalCurvatureOfANitrideFilm
